import Mathlib

/-!
# Weibull lifetimes of a gate oxide: likelihood derivatives and confidence limits for a percentile

Test capacitors have independent Weibull lifetimes, F(t) = 1−exp[−(t/η)^b]. With times in seconds, y = ln(t), u = ln(η) and sg = 1/b, all assumed positive. Both zz and xi denote the standardised value (y−u)/sg. One observation has log-likelihood ℓ = −ln(sg)+zz−exp(zz).

A product fails when the first of its R independent capacitor-sized parts fails. A fraction p of products has failed by time tₚ, where ln(tₚ) = u+Wv·sg and Wv = ln[−ln(1−p)]−ln(R).

The symbols u0 and sg0 > 0 are location and scale (trial values or maximum-likelihood estimates) for the standardised data; they correspond to u+sg·u0 and sg·sg0 for the log-lifetimes. With t̂ₚ the estimate of tₚ, x is the normal quantile times the estimated standard error of ln(t̂ₚ), the relative half-width of the symmetric limits t̂ₚ(1±x).
-/

open Real

namespace WeibullLifetimesOfAGateOxide

/-- In units of the estimated percentile, the lower limit 1/(1+x), obtained by inverting the upper symmetric limit on 1/tₚ, exceeds the direct symmetric lower limit 1−x by x²/(1+x), for x > 0. -/
theorem symmetric_limits_reciprocal_discrepancy (x : ℝ) (hx : 0 < x) :
    1 / (1 + x) - (1 - x) = x ^ 2 / (1 + x) := by
  field_simp
  ring

/-- The derivative of one observation's log-likelihood with respect to the location u, multiplied by the scale sg, equals exp(zz)−1. -/
theorem log_likelihood_deriv_location (y u sg zz : ℝ) (hy : 0 < y) (hu : 0 < u) (hsg : 0 < sg) (ezz : zz = (y - u) / sg) :
    sg * deriv (fun u ↦ (-log sg) + (y - u) / sg - exp ((y - u) / sg)) u = exp zz - 1 := by
  subst ezz
  have hder : HasDerivAt (fun u ↦ (-log sg) + (y - u) / sg - exp ((y - u) / sg)) _ u :=
    ((((hasDerivAt_id' _).const_sub y).div_const sg).const_add (-log sg)).fun_sub (((hasDerivAt_id' _).const_sub y).div_const sg).exp
  rw [hder.deriv]
  field_simp
  ring

/-- The derivative of one observation's log-likelihood with respect to the scale sg, multiplied by sg, equals zz·(exp(zz)−1)−1. -/
theorem log_likelihood_deriv_scale (y u sg zz : ℝ) (hy : 0 < y) (hu : 0 < u) (hsg : 0 < sg) (ezz : zz = (y - u) / sg) :
    sg * deriv (fun sg ↦ (-log sg) + (y - u) / sg - exp ((y - u) / sg)) sg = zz * (exp zz - 1) - 1 := by
  subst ezz
  have hder : HasDerivAt (fun sg ↦ (-log sg) + (y - u) / sg - exp ((y - u) / sg)) _ sg :=
    (((hasDerivAt_id' _).log (by positivity)).fun_neg.fun_add ((hasDerivAt_const _ (y - u)).fun_div (hasDerivAt_id' _) (by positivity))).fun_sub ((hasDerivAt_const _ (y - u)).fun_div (hasDerivAt_id' _) (by positivity)).exp
  rw [hder.deriv]
  field_simp
  ring

/-- Standardising the log-lifetime u+sg·xi with location u+sg·u0 and scale sg·sg0 gives the same value as standardising xi with location u0 and scale sg0. -/
theorem standardised_value_invariant_under_shift_and_rescaling (u sg sg0 xi u0 : ℝ) (hu : 0 < u) (hsg : 0 < sg) (hsg0 : 0 < sg0) :
    (u + sg * xi - (u + sg * u0)) / (sg * sg0) = (xi - u0) / sg0 := by
  field_simp
  ring

/-- With location estimate u+sg·u0 and scale estimate sg·sg0, the estimated minus the true log-percentile, divided by the estimated scale, equals (u0+Wv·(sg0−1))/sg0, an expression containing neither u nor sg. -/
theorem scaled_log_percentile_error_eq_standardised_form (u sg sg0 u0 Wv : ℝ) (hu : 0 < u) (hsg : 0 < sg) (hsg0 : 0 < sg0) :
    (u + sg * u0 + Wv * sg * sg0 - (u + Wv * sg)) / (sg * sg0) = (u0 + Wv * (sg0 - 1)) / sg0 := by
  field_simp
  ring

end WeibullLifetimesOfAGateOxide
